import Mathlib

/-!
# Electron-impact ionisation at high energy: momentum transfer and logarithmic slopes

A fast, nonrelativistic electron ionises a molecule, described in the first Born approximation. Its wave number is k1 before the collision and k2 after it, and th is the scattering angle. The momentum transfer divided by ħ has the square q² = k1² + k2² − 2·k1·k2·cos th.

The high-energy (Bethe–Born) form of the ionisation cross section σ is taken as given: σ is proportional to log(20·A·x)/x. Here x = E/R is the electron's kinetic energy E divided by the Rydberg energy R, and A = c/20, where c is the dimensionless coefficient of E/R inside the logarithm. The rate coefficient K = σv, with v the electron speed, is then proportional to log(20·A·x)/√x.
-/

open Real

namespace ElectronImpactIonisationAtHighEnergy

/-- At fixed wave numbers k1 and k2, the derivative of q² with respect to the scattering angle th is 2·k1·k2·sin th. -/
theorem deriv_sq_momentum_transfer_wrt_scattering_angle (k1 k2 th : ℝ) (hk1 : 0 < k1) (hk2 : 0 < k2) (hth : 0 < th) :
    deriv (fun th ↦ k1 ^ 2 + k2 ^ 2 - 2 * k1 * k2 * cos th) th = 2 * k1 * k2 * sin th := by
  have hder : HasDerivAt (fun th ↦ k1 ^ 2 + k2 ^ 2 - 2 * k1 * k2 * cos th) _ th :=
    ((hasDerivAt_id' _).cos.const_mul (2 * k1 * k2)).const_sub (k1 ^ 2 + k2 ^ 2)
  rw [hder.deriv]
  ring

/-- The logarithmic slope d ln σ / d ln E of the high-energy ionisation cross section is 1/log(20·A·x) − 1. -/
theorem log_slope_of_bethe_cross_section (x A : ℝ) (hx : 0 < x) (hA : 0 < A) (hne : log (20 * A * x) ≠ 0) :
    x * deriv (fun x ↦ log (log (20 * A * x) / x)) x = 1 / log (20 * A * x) - 1 := by
  have hder : HasDerivAt (fun x ↦ log (log (20 * A * x) / x)) _ x :=
    ((((hasDerivAt_id' _).const_mul (20 * A)).log (by positivity)).fun_div (hasDerivAt_id' _) (by positivity)).log (by positivity)
  rw [hder.deriv]
  grind

/-- The logarithmic slope d ln K / d ln E of the high-energy ionisation rate coefficient is 1/log(20·A·x) − 1/2. -/
theorem log_slope_of_bethe_rate_coefficient (x A : ℝ) (hx : 0 < x) (hA : 0 < A) (hne : log (20 * A * x) ≠ 0) :
    x * deriv (fun x ↦ log (log (20 * A * x) / √x)) x = 1 / log (20 * A * x) - 1 / 2 := by
  have hder : HasDerivAt (fun x ↦ log (log (20 * A * x) / √x)) _ x :=
    ((((hasDerivAt_id' _).const_mul (20 * A)).log (by positivity)).fun_div ((hasDerivAt_id' _).sqrt (by positivity)) (by positivity)).log (by positivity)
  rw [hder.deriv]
  grind

end ElectronImpactIonisationAtHighEnergy
